import Mathlib

/-!
# Algebra of the third osmotic virial coefficient in McMillan–Mayer theory

At fixed temperature and solvent chemical potential, solute molecules behave as a classical gas with potentials of mean force W(r) for pairs and W₃ for triples, assumed short-ranged. With β = 1/kT and rescaled solute activity a, the osmotic pressure obeys βΠ = a + b₂a² + b₃a³ + ⋯. In powers of solute density, the third coefficient is B₃ = 4b₂² − 2b₃.

The symbols f12, f13, f23 are the Mayer function f = exp(−βW) − 1 for the three pairs among three solutes, and tt is the nonadditive remainder in exp(−βW₃) = (1 + f12)(1 + f13)(1 + f23) + tt. The symbol p2 is b₂ = ½∫f d³r, and Ipt is the integral of f12·f13·f23 + tt over the positions of solutes 2 and 3. Integrating the three-solute integrand gives b₃ = (3(2·p2)² + Ipt)/6, taken here as given.
-/

open Real

namespace AlgebraOfTheThirdOsmoticVirial

/-- The integrand of b₃, namely the three-solute Boltzmann factor minus the three pair Boltzmann factors plus 2, equals the sum of the three products of two Mayer functions, the product of all three, and the nonadditive remainder. -/
theorem third_order_integrand_in_mayer_functions (f12 f13 f23 tt : ℝ) :
    (1 + f12) * (1 + f13) * (1 + f23) + tt - (1 + f12) - (1 + f13) - (1 + f23) + 2 = f12 * f13 + f12 * f23 + f13 * f23 + f12 * f13 * f23 + tt := by
  ring

/-- When b₃ = (3(2b₂)² + Ipt)/6 is inserted into B₃ = 4b₂² − 2b₃, the terms in b₂² cancel and leave −Ipt/3. -/
theorem b2_terms_cancel_in_third_virial_coefficient (p2 Ipt : ℝ) :
    4 * p2 ^ 2 - 2 * (3 * (2 * p2) ^ 2 + Ipt) / 6 = (-Ipt) / 3 := by
  ring

end AlgebraOfTheThirdOsmoticVirial
